import Mathlib

/-!
# Electron transport in an exponentially doped photodiode layer

Minority electrons drift and diffuse in steady state, at low injection, in a p-type layer of thickness w. Depth z runs from the junction edge (z = 0) to the back surface (z = w). Doping grows as exp(az), so an excess density Δn carries the flux D(dΔn/dz + aΔn) towards the junction. The diffusivity D, lifetime τ and back-surface recombination velocity S are constant.

In the theorems, sr = S/D, mr = 1/√(Dτ) is the inverse diffusion length, and k is a lateral wavenumber. The abbreviations are bs = a/2 + sr, gs = √(a²/4 + k² + mr²) and Qs = gs·cosh(gs·w) + bs·sinh(gs·w).

Without recombination, the variance σ² of an electron's lateral displacement along one axis, between generation at depth z and collection, obeys d²σ²/dz² − a·dσ²/dz = −2; dvar stands for dσ²/dz. The quantities a, w, k, sr, mr and z are taken positive.
-/

open Real

namespace ElectronTransportInAnExponentiallyDoped

/-- For the excess profile Δn(z) = exp(−az/2)·sinh(gs·z), the flux towards the junction plus the surface recombination at z = w, divided by D, is dΔn/dz + (a + sr)·Δn = Qs·exp(−aw/2). -/
theorem back_surface_flux_plus_recombination (k a w sr mr bs gs Qs : ℝ) (hk : 0 < k) (ha : 0 < a) (hw : 0 < w) (hsr : 0 < sr)
    (hmr : 0 < mr) (ebs : bs = a / 2 + sr) (egs : gs = √(a ^ 2 / 4 + k ^ 2 + mr ^ 2))
    (eQs : Qs = gs * cosh (gs * w) + bs * sinh (gs * w)) :
    deriv (fun z ↦ exp ((-a) * z / 2) * sinh (√(a ^ 2 / 4 + k ^ 2 + mr ^ 2) * z)) w + (a + sr) * (exp ((-a) * w / 2) * sinh (√(a ^ 2 / 4 + k ^ 2 + mr ^ 2) * w)) = Qs * exp ((-a) * w / 2) := by
  subst eQs egs ebs
  have hder : HasDerivAt (fun z ↦ exp ((-a) * z / 2) * sinh (√(a ^ 2 / 4 + k ^ 2 + mr ^ 2) * z)) _ w :=
    (((hasDerivAt_id' _).const_mul (-a)).div_const 2).exp.fun_mul ((hasDerivAt_id' _).const_mul (√(a ^ 2 / 4 + k ^ 2 + mr ^ 2))).sinh
  rw [hder.deriv]
  ring

/-- The expression dvar = (2/a)·(1 − exp(−a(w − z))) for the depth derivative of the lateral variance satisfies d(dvar)/dz − a·dvar = −2. -/
theorem variance_slope_solves_lateral_spread_equation (z a w dvar : ℝ) (hz : 0 < z) (ha : 0 < a) (hw : 0 < w)
    (edvar : dvar = 2 / a * (1 - exp ((-a) * (w - z)))) :
    deriv (fun z ↦ 2 / a * (1 - exp ((-a) * (w - z)))) z - a * dvar = -2 := by
  subst edvar
  have hder : HasDerivAt (fun z ↦ 2 / a * (1 - exp ((-a) * (w - z)))) _ z :=
    ((((hasDerivAt_id' _).const_sub w).const_mul (-a)).exp.const_sub 1).const_mul (2 / a)
  rw [hder.deriv]
  field_simp
  ring

end ElectronTransportInAnExponentiallyDoped
